import Mathlib

/-!
# Constraint counting and the glass transition temperature of a model Ge–Se network

In a model GeₓSe₁₋ₓ glass with Ge fraction x, Ge has four tetrahedral bonds and Se two. Per atom, bond lengths give (4x + 2(1 − x))/2 constraints and Ge angles 5x, always active; Se angles give 1 − x, with active fraction qq. With n independent active constraints there are f = 3 − n floppy modes per atom. Se angles break at rate Gs = ν·exp(−E/(k_B·T)), with attempt frequency ν, barrier E and temperature T. For observation time ts, qq = exp(−Gs·ts); b = E/k_B and Ms = ν·ts.

Fixed viscosity at the glass transition temperature Tg and the Adam–Gibbs relation, with entropy proportional to f, give Tg·f = C, a composition-independent temperature. Write rho = C/Tg. If release is sharp, at temperature T_b > C, Tg stays at T_b over a plateau of compositions, where rho = C/T_b.
-/

open Real

namespace ConstraintCountingAndTheGlassTransition

/-- The derivative of the survival probability exp(−Gs·ts) with respect to the time ts is −Gs times that probability. -/
theorem survival_probability_obeys_rate_equation (Gs ts : ℝ) (hGs : 0 < Gs) (hts : 0 < ts) :
    deriv (fun ts ↦ exp ((-Gs) * ts)) ts = (-Gs) * exp ((-Gs) * ts) := by
  have hder : HasDerivAt (fun ts ↦ exp ((-Gs) * ts)) _ ts :=
    ((hasDerivAt_id' _).const_mul (-Gs)).exp
  rw [hder.deriv]
  ring

/-- The derivative of the active fraction exp(−Ms·exp(−b/T)) with respect to T is that fraction times −Ms·exp(−b/T)·b/T². -/
theorem active_fraction_temperature_derivative (T b Ms : ℝ) (hT : 0 < T) (hb : 0 < b) (hMs : 0 < Ms) :
    deriv (fun T ↦ exp ((-Ms) * exp ((-b) / T))) T = (-exp ((-Ms) * exp ((-b) / T))) * Ms * exp ((-b) / T) * b / T ^ 2 := by
  have hder : HasDerivAt (fun T ↦ exp ((-Ms) * exp ((-b) / T))) _ T :=
    (((hasDerivAt_const _ (-b)).fun_div (hasDerivAt_id' _) (by positivity)).exp.const_mul (-Ms)).exp
  rw [hder.deriv]
  ring

/-- Subtracting the bond-length, Ge-angle and active Se-angle constraints from three degrees of freedom leaves 2 − 6x − (1 − x)·qq floppy modes per atom. -/
theorem floppy_modes_per_atom_in_ge_se_network (x qq : ℝ) (hx : 0 < x) (hqq : 0 < qq) :
    3 - ((4 * x + 2 * (1 - x)) / 2 + 5 * x + (1 - x) * qq) = 2 - 6 * x - (1 - x) * qq := by
  ring

/-- For the constraint count n = 1 + 6x + (1 − x)·qq with qq = exp(−Ms·exp(−b/T)), the release term −T·∂n/∂T at fixed x equals (1 − x)·qq·Ms·exp(−b/T)·b/T. -/
theorem release_term_of_ge_se_network (x T b Ms : ℝ) (hx : 0 < x) (hT : 0 < T) (hb : 0 < b) (hMs : 0 < Ms) :
    (-T) * deriv (fun T ↦ 1 + 6 * x + (1 - x) * exp ((-Ms) * exp ((-b) / T))) T = (1 - x) * exp ((-Ms) * exp ((-b) / T)) * Ms * exp ((-b) / T) * b / T := by
  have hder : HasDerivAt (fun T ↦ 1 + 6 * x + (1 - x) * exp ((-Ms) * exp ((-b) / T))) _ T :=
    ((((hasDerivAt_const _ (-b)).fun_div (hasDerivAt_id' _) (by positivity)).exp.const_mul (-Ms)).exp.const_mul (1 - x)).const_add (1 + 6 * x)
  rw [hder.deriv]
  field_simp
  ring

/-- With all Se angles active (qq = 1), the floppy-mode count per atom is 1 − 5x. -/
theorem floppy_modes_with_all_se_angles_active (x : ℝ) (hx : 0 < x) :
    2 - 6 * x - (1 - x) * 1 = 1 - 5 * x := by
  ring

/-- For a given active fraction qq ≠ 6, the composition x = (2 − qq − rho)/(6 − qq) satisfies the glass transition condition 2 − 6x − (1 − x)·qq = rho. -/
theorem composition_solves_glass_transition_condition (qq rho : ℝ) (hqq : 0 < qq) (hrho : 0 < rho) (hne : 6 - qq ≠ 0) :
    2 - 6 * ((2 - qq - rho) / (6 - qq)) - (1 - (2 - qq - rho) / (6 - qq)) * qq = rho := by
  field_simp
  ring

/-- At the start of the plateau, x = (1 − rho)/5, the plateau's active fraction (2 − 6x − rho)/(1 − x) equals 1, provided x ≠ 1. -/
theorem active_fraction_is_one_at_plateau_start (rho : ℝ) (hrho : 0 < rho) (hne : 1 - (1 - rho) / 5 ≠ 0) :
    (2 - 6 * ((1 - rho) / 5) - rho) / (1 - (1 - rho) / 5) = 1 := by
  grind

/-- At the end of the plateau, x = (2 − rho)/6, the floppy-mode count 2 − 6x with all Se angles broken equals rho. -/
theorem floppy_modes_equal_rho_at_plateau_end (rho : ℝ) (hrho : 0 < rho) :
    2 - 6 * ((2 - rho) / 6) = rho := by
  ring

/-- With the plateau's active fraction qq = (2 − 6x − rho)/(1 − x) and x ≠ 1, the number of active constraints per atom, 1 + 6x + (1 − x)·qq, equals 3 − rho, independently of x. -/
theorem constraint_count_constant_along_plateau (x rho : ℝ) (hx : 0 < x) (hrho : 0 < rho) (hne : 1 - x ≠ 0) :
    1 + 6 * x + (1 - x) * ((2 - 6 * x - rho) / (1 - x)) = 3 - rho := by
  field_simp
  ring

end ConstraintCountingAndTheGlassTransition
